import Mathlib

/-!
# Formic acid reduction of copper oxide: reaction order and limiting rates

Formic acid at partial pressure p forms formate on a free copper oxide site at rate k₁p. Formate decomposes irreversibly to metal at rate k₂, and a fresh oxide site takes its place, so the number of sites stays constant. The steady balance gives the formate coverage θ = k₁p/(k₁p + k₂) and the rate per site r = k₁k₂p/(k₁p + k₂); these expressions are taken as premises. The rate constants follow kᵢ = Aᵢ exp(−Eᵢ/RT), with molar gas constant R and temperature T.

In the theorems, q is the pressure p, b is 1/(RT), f1 and f2 are the prefactors A₁ and A₂, g1 and g2 are the activation energies E₁ and E₂, s1 is k₁p, s2 is k₂, and th is θ. The ratio x is k₁p/k₂, so that r/k₂ = x/(1 + x).
-/

open Real

namespace FormicAcidReductionOfCopperOxide

/-- At fixed temperature, the reaction order in formic acid, p ∂(ln r)/∂p, equals 1 − θ, the fraction of free sites. -/
theorem reaction_order_eq_one_sub_coverage (b f1 f2 g1 g2 q s1 s2 th : ℝ) (hb : 0 < b) (hf1 : 0 < f1) (hf2 : 0 < f2) (hg1 : 0 < g1)
    (hg2 : 0 < g2) (hq : 0 < q) (es1 : s1 = f1 * exp ((-b) * g1) * q)
    (es2 : s2 = f2 * exp ((-b) * g2)) (eth : th = s1 / (s1 + s2)) :
    q * deriv (fun q ↦ log (f1 * exp ((-b) * g1) * q * (f2 * exp ((-b) * g2)) / (f1 * exp ((-b) * g1) * q + f2 * exp ((-b) * g2)))) q = 1 - th := by
  subst eth es2 es1
  have hder : HasDerivAt (fun q ↦ log (f1 * exp ((-b) * g1) * q * (f2 * exp ((-b) * g2)) / (f1 * exp ((-b) * g1) * q + f2 * exp ((-b) * g2)))) _ q :=
    ((((hasDerivAt_id' _).const_mul (f1 * exp ((-b) * g1))).mul_const (f2 * exp ((-b) * g2))).fun_div (((hasDerivAt_id' _).const_mul (f1 * exp ((-b) * g1))).add_const (f2 * exp ((-b) * g2))) (by positivity)).log (by positivity)
  rw [hder.deriv]
  field_simp

/-- For every x > 0, the small-x approximation r/k₂ ≈ x(1 − x) falls short of the full value x/(1 + x) by the fraction x². -/
theorem small_ratio_rate_relative_shortfall_eq_sq (x : ℝ) (hx : 0 < x) :
    1 - x * (1 - x) / (x / (1 + x)) = x ^ 2 := by
  field_simp
  ring

/-- For every x > 0, the large-x approximation r/k₂ ≈ 1 − 1/x falls short of the full value x/(1 + x) by the fraction 1/x². -/
theorem large_ratio_rate_relative_shortfall_eq_inv_sq (x : ℝ) (hx : 0 < x) :
    1 - (1 - 1 / x) / (x / (1 + x)) = 1 / x ^ 2 := by
  field_simp
  ring

end FormicAcidReductionOfCopperOxide
